import Mathlib

/-!
# Polynomial identities for the Bethe equations of the Kondo model with three electrons

Three right-moving electrons with a linear spectrum on a ring couple to a spin-1/2 impurity with exchange J, where 0 < J < π and ħ = v = 1. The coupling is cs = tan(J/2). The Andrei–Wiegmann Bethe equations are taken as given, with rapidities Λ written as x = Λ − 1.

A triplet has one root, obeying 4x³ + 3x² − cs²·x − cs²/4 = 0. With ts = tan(θ/2), where θ is the phase the spin state acquires when an electron circles the ring, this root is x = −cs/(2·ts).

A singlet has two roots, with sum w and product p in the variable x. They are the zeros of Qx = x² − w·x + p, and the Bethe equations require Qx to divide the quartic Wx. The admissible solutions have w = −1/2. For the ground-state singlet the product is pP = (cs² − cs·qs)/12, where qs = √(3 + 4cs²).
-/

open Real

namespace PolynomialIdentitiesForTheBetheEquations

/-- For positive cs and ts, the one-root Bethe cubic 4x³ + 3x² − cs²·x − cs²/4 at x = −cs/(2·ts) equals −cs²/(4·ts³) times the triplet cubic ts³ − 2cs·ts² − 3ts + 2cs. -/
theorem one_root_bethe_cubic_in_half_phase_tangent (cs ts : ℝ) (hcs : 0 < cs) (hts : 0 < ts) :
    4 * ((-cs) / (2 * ts)) ^ 3 + 3 * ((-cs) / (2 * ts)) ^ 2 - cs ^ 2 * ((-cs) / (2 * ts)) - cs ^ 2 / 4 = (-cs ^ 2) * (ts ^ 3 - 2 * cs * ts ^ 2 - 3 * ts + 2 * cs) / (4 * ts ^ 3) := by
  field_simp
  ring

/-- Dividing the quartic Wx of the two-root Bethe equations by Qx leaves a remainder linear in x. Its coefficient of x is (1 + 2w)(cs² + w² − 4p), and its constant term is cs²·w/4 − cs⁴/8 − p(cs² + w + 2w² − 6p). -/
theorem two_root_quartic_division_with_linear_remainder (cs x w p Qx Wx : ℝ) (hcs : 0 < cs) (eQx : Qx = x ^ 2 - w * x + p)
    (eWx : Wx = 6 * x ^ 4 + 4 * (1 - w) * x ^ 3 + (cs ^ 2 - 3 * w) * x ^ 2 + cs ^ 2 * (1 + w) * x + cs ^ 2 * w / 4 - cs ^ 4 / 8) :
    Wx = Qx * (6 * x ^ 2 + (4 + 2 * w) * x + cs ^ 2 + w + 2 * w ^ 2 - 6 * p) + (1 + 2 * w) * (cs ^ 2 + w ^ 2 - 4 * p) * x + cs ^ 2 * w / 4 - cs ^ 4 / 8 - p * (cs ^ 2 + w + 2 * w ^ 2 - 6 * p) := by
  subst eWx eQx
  ring

/-- The quantity 1/16 − pP, which is the squared half-distance of two roots with sum −1/2 and product pP, equals (3 − 4cs² + 4cs·qs)/48. -/
theorem ground_singlet_roots_squared_half_distance (cs qs pP : ℝ) (hcs : 0 < cs) (eqs : qs = √(3 + 4 * cs ^ 2))
    (epP : pP = (cs ^ 2 - cs * qs) / 12) :
    1 / 16 - pP = (3 - 4 * cs ^ 2 + 4 * cs * qs) / 48 := by
  subst epP eqs
  ring

end PolynomialIdentitiesForTheBetheEquations
